import Mathlib

/-!
# Fluorine release from NF₃ in a stirred reactor

NF₃ loses its fluorine atoms in three irreversible first-order steps, NF₃ → NF₂ → NF → N, each releasing one F atom. The reactor is perfectly stirred and in a steady state, and of these species only NF₃ is fed. The yield is the number of F atoms released per NF₃ molecule fed.

In the theorems on state probabilities and on the initial slope, a1, a2 and a3 are the rate constants of the first, second and third step. The time since a nitrogen atom entered the reactor is its age u, and bA, bB and bC are the probabilities that an atom of this age is bound in NF₃, NF₂ and NF. The variable z is the actual residence time, reactor volume divided by outlet volume flow.

In the exchange theorem, u, w and a3 are instead dimensionless products of a rate constant and the actual residence time; a3 belongs to the third step.
-/

open Real

namespace FluorineReleaseFromNfInA

/-- For different rate constants of the first two steps, the derivative of the given NF₂ probability with respect to age is the rate of formation from NF₃ minus the rate of loss to NF. -/
theorem nf2_probability_satisfies_rate_equation (a1 a2 u bA bB : ℝ) (ha1 : 0 < a1) (ha2 : 0 < a2) (hu : 0 < u) (hne : a2 - a1 ≠ 0)
    (ebA : bA = exp ((-a1) * u))
    (ebB : bB = a1 / (a2 - a1) * (exp ((-a1) * u) - exp ((-a2) * u))) :
    deriv (fun u ↦ a1 / (a2 - a1) * (exp ((-a1) * u) - exp ((-a2) * u))) u = a1 * bA - a2 * bB := by
  subst ebB ebA
  have hder : HasDerivAt (fun u ↦ a1 / (a2 - a1) * (exp ((-a1) * u) - exp ((-a2) * u))) _ u :=
    (((hasDerivAt_id' _).const_mul (-a1)).exp.fun_sub ((hasDerivAt_id' _).const_mul (-a2)).exp).const_mul (a1 / (a2 - a1))
  rw [hder.deriv]
  field_simp
  ring

/-- For three distinct rate constants, the derivative of the given NF probability with respect to age is the rate of formation from NF₂ minus the rate of loss to N. -/
theorem nf_probability_satisfies_rate_equation (a1 a2 a3 u bB bC : ℝ) (ha1 : 0 < a1) (ha2 : 0 < a2) (ha3 : 0 < a3) (hu : 0 < u)
    (hne : a2 - a1 ≠ 0) (hne1 : (a2 - a1) * (a3 - a1) ≠ 0) (hne2 : (a1 - a2) * (a3 - a2) ≠ 0)
    (hne3 : (a1 - a3) * (a2 - a3) ≠ 0)
    (ebB : bB = a1 / (a2 - a1) * (exp ((-a1) * u) - exp ((-a2) * u)))
    (ebC : bC = a1 * a2 * (exp ((-a1) * u) / ((a2 - a1) * (a3 - a1)) + exp ((-a2) * u) / ((a1 - a2) * (a3 - a2)) + exp ((-a3) * u) / ((a1 - a3) * (a2 - a3)))) :
    deriv (fun u ↦ a1 * a2 * (exp ((-a1) * u) / ((a2 - a1) * (a3 - a1)) + exp ((-a2) * u) / ((a1 - a2) * (a3 - a2)) + exp ((-a3) * u) / ((a1 - a3) * (a2 - a3)))) u = a2 * bB - a3 * bC := by
  subst ebC ebB
  have hder : HasDerivAt (fun u ↦ a1 * a2 * (exp ((-a1) * u) / ((a2 - a1) * (a3 - a1)) + exp ((-a2) * u) / ((a1 - a2) * (a3 - a2)) + exp ((-a3) * u) / ((a1 - a3) * (a2 - a3)))) _ u :=
    (((((hasDerivAt_id' _).const_mul (-a1)).exp.div_const ((a2 - a1) * (a3 - a1))).fun_add (((hasDerivAt_id' _).const_mul (-a2)).exp.div_const ((a1 - a2) * (a3 - a2)))).fun_add (((hasDerivAt_id' _).const_mul (-a3)).exp.div_const ((a1 - a3) * (a2 - a3)))).const_mul (a1 * a2)
  rw [hder.deriv]
  grind

/-- The derivative of the fluorine yield with respect to the actual residence time, taken at zero residence time, equals the rate constant of the first step. -/
theorem initial_slope_of_yield_eq_first_rate_constant (a1 a2 a3 : ℝ) (ha1 : 0 < a1) (ha2 : 0 < a2) (ha3 : 0 < a3) (hne : 1 + a1 * 0 ≠ 0)
    (hne1 : 1 + a2 * 0 ≠ 0) (hne2 : 1 + a3 * 0 ≠ 0) :
    deriv (fun z ↦ a1 * z / (1 + a1 * z) + a1 * z / (1 + a1 * z) * (a2 * z / (1 + a2 * z)) + a1 * z / (1 + a1 * z) * (a2 * z / (1 + a2 * z)) * (a3 * z / (1 + a3 * z))) 0 = a1 := by
  have hder : HasDerivAt (fun z ↦ a1 * z / (1 + a1 * z) + a1 * z / (1 + a1 * z) * (a2 * z / (1 + a2 * z)) + a1 * z / (1 + a1 * z) * (a2 * z / (1 + a2 * z)) * (a3 * z / (1 + a3 * z))) _ 0 :=
    ((((hasDerivAt_id' _).const_mul a1).fun_div (((hasDerivAt_id' _).const_mul a1).const_add 1) (by positivity)).fun_add ((((hasDerivAt_id' _).const_mul a1).fun_div (((hasDerivAt_id' _).const_mul a1).const_add 1) (by positivity)).fun_mul (((hasDerivAt_id' _).const_mul a2).fun_div (((hasDerivAt_id' _).const_mul a2).const_add 1) (by positivity)))).fun_add (((((hasDerivAt_id' _).const_mul a1).fun_div (((hasDerivAt_id' _).const_mul a1).const_add 1) (by positivity)).fun_mul (((hasDerivAt_id' _).const_mul a2).fun_div (((hasDerivAt_id' _).const_mul a2).const_add 1) (by positivity))).fun_mul (((hasDerivAt_id' _).const_mul a3).fun_div (((hasDerivAt_id' _).const_mul a3).const_add 1) (by positivity)))
  rw [hder.deriv]
  ring

/-- The yield with u for the first step and w for the second, minus the yield with these two values exchanged, equals u/(1 + u) − w/(1 + w). -/
theorem yield_change_on_exchanging_first_two_rate_constants (a3 u w : ℝ) (ha3 : 0 < a3) (hu : 0 < u) (hw : 0 < w) :
    u / (1 + u) + u / (1 + u) * (w / (1 + w)) + u / (1 + u) * (w / (1 + w)) * (a3 / (1 + a3)) - (w / (1 + w) + w / (1 + w) * (u / (1 + u)) + w / (1 + w) * (u / (1 + u)) * (a3 / (1 + a3))) = u / (1 + u) - w / (1 + w) := by
  ring

end FluorineReleaseFromNfInA
